import Mathlib

/-!
# Magnetic memory cell in a solder-reflow temperature pulse

A magnetic memory cell has two states of equal energy, separated by a barrier, and hops out of either state at the same rate k. It is written before solder reflow, and p is the probability of finding it in the opposite state.

For a rate that grows linearly in time, k = g1·z1, where z1 is the time since the start, at which p = 0, and g1 is the constant dk/dz1.

Near its peak the temperature is T = T_p − c1·s²/2, with s the time from the peak. Δ is the barrier divided by k_B·T, and b1 is −dΔ/dT at T_p. To leading order, the pulse acts like a hold at T_p of duration √(2π/(b1·c1)).

In the linear barrier model, the barrier is k_B·h1·(1 − x1/x2), where x1 is the temperature and x2 the temperature at which the barrier vanishes.
-/

open Real

namespace MagneticMemoryCellInASolder

/-- For the hopping rate k = g1·z1, the probability p = (1 − exp(−g1·z1²))/2 of the opposite state satisfies the rate equation dp/dz1 = k·(1 − 2p). -/
theorem opposite_state_probability_satisfies_rate_equation_for_linear_rate (g1 z1 : ℝ) (hg1 : 0 < g1) (hz1 : 0 < z1) :
    deriv (fun z1 ↦ (1 - exp ((-g1) * z1 ^ 2)) / 2) z1 = g1 * z1 * (1 - 2 * (1 - exp ((-g1) * z1 ^ 2)) / 2) := by
  have hder : HasDerivAt (fun z1 ↦ (1 - exp ((-g1) * z1 ^ 2)) / 2) _ z1 :=
    ((((hasDerivAt_id' _).fun_pow 2).const_mul (-g1)).exp.const_sub 1).div_const 2
  rw [hder.deriv]
  ring

/-- The time √(8δ/c1) that the parabolic profile spends within δ = π/(4·b1) of its peak temperature equals the leading-order equivalent hold time √(2π/(b1·c1)). -/
theorem time_within_band_below_peak_eq_equivalent_hold_time (b1 c1 : ℝ) (hb1 : 0 < b1) (hc1 : 0 < c1) :
    √(8 * (π / (4 * b1)) / c1) = √(2 * π / (b1 * c1)) := by
  ring

/-- For a barrier that falls linearly with temperature, the derivative of Δ = h1·(1 − x1/x2)/x1 with respect to the temperature x1 is −h1/x1². -/
theorem deriv_reduced_barrier_of_linear_barrier (h1 x1 x2 : ℝ) (hh1 : 0 < h1) (hx1 : 0 < x1) (hx2 : 0 < x2) :
    deriv (fun x1 ↦ h1 * (1 - x1 / x2) / x1) x1 = (-h1) / x1 ^ 2 := by
  have hder : HasDerivAt (fun x1 ↦ h1 * (1 - x1 / x2) / x1) _ x1 :=
    ((((hasDerivAt_id' _).div_const x2).const_sub 1).const_mul h1).fun_div (hasDerivAt_id' _) (by positivity)
  rw [hder.deriv]
  ring

end MagneticMemoryCellInASolder
